import Mathlib

/-!
# Antimony segregation in GaAs: site blocking to first order in the Sb fraction

An Sb-free GaAs monolayer exchanges group-V atoms with the Sb-containing layer beneath it. Deeper layers are frozen, nothing desorbs, and sites are occupied at random. The upward and downward exchange rates p1 and p2 are independent of composition, and k = p1/p2. The Sb fractions b (buried) and s (surface) on the anion sites have the constant sum x. With r = s/x, they are s = x·r and b = x − x·r. An Sb atom needs an As partner to change layers, so s grows at the rate p1·b(1 − s) − p2·s(1 − b).

The variable u is elapsed time multiplied by p1 + p2. Further, a = k/(1 + k), and ds is the coefficient δ = (k − 1)/(k + 1). In the expansion r = r0 + x·r1 + …, r0 is the dilute limit and r1 the first-order coefficient.
-/

open Real

namespace AntimonySegregationInGaasSiteBlocking

/-- The net upward exchange rate p1·b(1 − s) − p2·s(1 − b), divided by x(p1 + p2), equals a − r − x·δ·r(1 − r), with a and δ written in terms of k = p1/p2. -/
theorem scaled_exchange_rate_eq_dilute_plus_blocking_term (p1 p2 x r : ℝ) (hp1 : 0 < p1) (hp2 : 0 < p2) (hx : 0 < x) (hr : 0 < r) :
    (p1 * (x - x * r) * (1 - x * r) - p2 * x * r * (1 - x + x * r)) / (x * (p1 + p2)) = p1 / p2 / (1 + p1 / p2) - r - x * ((p1 / p2 - 1) / (p1 / p2 + 1)) * r * (1 - r) := by
  field_simp
  ring

/-- With a = k/(1 + k), the coefficient δ = (k − 1)/(k + 1) of the site-blocking term equals 2a − 1. -/
theorem blocking_coefficient_eq_two_a_sub_one (k : ℝ) (hk : 0 < k) :
    2 * k / (1 + k) - 1 = (k - 1) / (k + 1) := by
  field_simp
  ring

/-- For u > 0, the function r0 = a(1 − exp(−u)) satisfies the dilute rate equation dr0/du = a − r0. -/
theorem dilute_solution_satisfies_rate_equation (u a r0 : ℝ) (hu : 0 < u) (ha : 0 < a) (er0 : r0 = a * (1 - exp (-u))) :
    deriv (fun u ↦ a * (1 - exp (-u))) u = a - r0 := by
  subst er0
  have hder : HasDerivAt (fun u ↦ a * (1 - exp (-u))) _ u :=
    ((hasDerivAt_id' _).fun_neg.exp.const_sub 1).const_mul a
  rw [hder.deriv]
  ring

/-- For u > 0 and ds = 2a − 1, the function r1 = −a·ds·[(1 − exp(−u))(1 − a − a·exp(−u)) + ds·u·exp(−u)] satisfies dr1/du + r1 = −ds·r0(1 − r0), where r0 = a(1 − exp(−u)). -/
theorem first_correction_satisfies_first_order_equation (u a ds r0 r1 : ℝ) (hu : 0 < u) (ha : 0 < a) (eds : ds = 2 * a - 1)
    (er0 : r0 = a * (1 - exp (-u)))
    (er1 : r1 = (-a) * ds * ((1 - exp (-u)) * (1 - a - a * exp (-u)) + ds * u * exp (-u))) :
    deriv (fun u ↦ (-a) * (2 * a - 1) * ((1 - exp (-u)) * (1 - a - a * exp (-u)) + (2 * a - 1) * u * exp (-u))) u + r1 = (-ds) * r0 * (1 - r0) := by
  subst er1 er0 eds
  have hder : HasDerivAt (fun u ↦ (-a) * (2 * a - 1) * ((1 - exp (-u)) * (1 - a - a * exp (-u)) + (2 * a - 1) * u * exp (-u))) _ u :=
    ((((hasDerivAt_id' _).fun_neg.exp.const_sub 1).fun_mul (((hasDerivAt_id' _).fun_neg.exp.const_mul a).const_sub (1 - a))).fun_add (((hasDerivAt_id' _).const_mul (2 * a - 1)).fun_mul (hasDerivAt_id' _).fun_neg.exp)).const_mul ((-a) * (2 * a - 1))
  rw [hder.deriv]
  ring

/-- The closed-form expression for the first-order coefficient r1 is zero at u = 0, when the exchange begins. -/
theorem first_correction_vanishes_initially (a : ℝ) (ha : 0 < a) :
    (-a) * (2 * a - 1) * ((1 - exp (-0)) * (1 - a - a * exp (-0)) + (2 * a - 1) * 0 * exp (-0)) = 0 := by
  norm_num

end AntimonySegregationInGaasSiteBlocking
